import Mathlib

/-!
# Differences of the logarithm of a Gaussian flow of displaced atoms at three equally spaced planes

Germanium ions entering silicon displace host atoms. J(z) is the number of atoms per ion carried forward through the plane at depth z, less the number carried backward. The model takes J as a Gaussian, J(z) = G·exp[−(z − z_m)²/(2s²)], with peak value G, centre z_m and width s. Consider three planes at depths z₁, z₂, z₃ with equal spacing d, and let yᵢ = ln J(zᵢ).

In the theorems, a = ln G, k = d²/s², and u = (z_m − z₂)/d is the offset of the centre from the middle plane in units of the spacing. All three are assumed positive. With t = (z − z₂)/d, the logarithm of the flow is the parabola ln J = a − k(t − u)²/2, and planes 1, 2 and 3 lie at t = −1, 0 and 1.
-/

open Real

namespace DifferencesOfTheLogarithmOfA

/-- For the Gaussian flow, the combination 2y₂ − y₁ − y₃ of its logarithms at the three planes equals k = d²/s². -/
theorem log_flow_negative_second_difference_eq_squared_spacing_over_width (k u a : ℝ) (hk : 0 < k) (hu : 0 < u) (ha : 0 < a) :
    2 * (a - k * (0 - u) ^ 2 / 2) - (a - k * ((-1) - u) ^ 2 / 2) - (a - k * (1 - u) ^ 2 / 2) = k := by
  ring

/-- For the Gaussian flow, the difference y₃ − y₁ of its logarithms at the two outer planes equals 2ku, where u is the offset of the centre from the middle plane in units of the spacing. -/
theorem log_flow_outer_difference_eq_two_k_mul_centre_offset (k u a : ℝ) (hk : 0 < k) (hu : 0 < u) (ha : 0 < a) :
    a - k * (1 - u) ^ 2 / 2 - (a - k * ((-1) - u) ^ 2 / 2) = 2 * k * u := by
  ring

end DifferencesOfTheLogarithmOfA
